import Mathlib

/-!
# Cure shrinkage of a bonded layer free to close: agreement of the energy and force-balance formulas

An adhesive layer is bonded between rigid wafers and confined sideways, while the gap can close without vertical load. The adhesive is linear and isotropic with constant moduli. Strains are small and measured from the stress-free gel point; tension and extension count as positive.

Here s is the uniform fractional volume loss after gelation, Ey is Young's modulus, nu is Poisson's ratio, K1 = Ey/(3(1 − 2·nu)) is the bulk modulus and G1 = Ey/(2(1 + nu)) is the shear modulus. Ey, nu and s are positive.

Hooke's law and force balance give the thickness strain ef = −s(1 + nu)/(3(1 − nu)) and the in-plane stress sf = Ey·s/(3(1 − nu)). Minimizing the stored elastic energy gives the thickness strain −K1·s/(K1 + 4·G1/3) and an in-plane stress of −2·G1 times that strain. These formulas are taken as given; the theorems check that they agree algebraically.
-/

open Real

namespace CureShrinkageOfABondedLayer

/-- With K1 and G1 expressed through Ey and nu, and with nonzero denominators, the thickness strain −K1·s/(K1 + 4·G1/3) from the energy minimum equals the force-balance strain ef = −s(1 + nu)/(3(1 − nu)). -/
theorem energy_thickness_strain_eq_force_balance_strain (Ey nu s G1 K1 ef : ℝ) (hEy : 0 < Ey) (hnu : 0 < nu) (hs : 0 < s)
    (hne : 3 * (1 - 2 * nu) ≠ 0) (hne1 : 3 * (1 - nu) ≠ 0) (hne2 : K1 + 4 * G1 / 3 ≠ 0)
    (eG1 : G1 = Ey / (2 * (1 + nu))) (eK1 : K1 = Ey / (3 * (1 - 2 * nu)))
    (eef : ef = (-s) * (1 + nu) / (3 * (1 - nu))) :
    (-K1) * s / (K1 + 4 * G1 / 3) = ef := by
  subst eef eK1 eG1
  grind

/-- For nu ≠ 1, the energy formula for the in-plane stress, −2·G1·ef, evaluated at the thickness strain ef, equals the force-balance stress sf = Ey·s/(3(1 − nu)). -/
theorem energy_in_plane_stress_eq_force_balance_stress (Ey nu s G1 ef sf : ℝ) (hEy : 0 < Ey) (hnu : 0 < nu) (hs : 0 < s)
    (hne : 3 * (1 - nu) ≠ 0) (eG1 : G1 = Ey / (2 * (1 + nu)))
    (eef : ef = (-s) * (1 + nu) / (3 * (1 - nu))) (esf : sf = Ey * s / (3 * (1 - nu))) :
    (-2) * G1 * ef = sf := by
  subst esf eef eG1
  field_simp

end CureShrinkageOfABondedLayer
